import Mathlib

/-!
# Surface-potential dip under a stored charge packet

A gate controls a thin semiconductor film through an insulator of thickness t and permittivity ep. A sheet of charge density sg lies in the insulator at distance d from the gate, and the field there points across the layer. U is the gate voltage minus the flat-band voltage without stored charge minus the surface potential. P2 is the electric displacement between sheet and film, positive towards the film; between gate and sheet it is P2 − sg. The first theorem takes sg as positive.

For a packet of stored electrons of width w, D is the rise of the flat-band voltage inside it. The dip is the lowering of the surface potential by the packet, at position x along the channel from the packet's centre. Mobile charge is neglected, no field leaves the film's back face, and the junctions are far away. lam is the natural length √(film permittivity · film thickness · t/ep).
-/

open Real

namespace SurfacePotentialDipUnderAStored

/-- If the displacement between the sheet and the film is P2 = (ep/t)·(U + sg·d/ep), the potential differences across the two parts of the insulator add up to U. -/
theorem insulator_voltage_of_front_displacement (U sg d t ep P2 : ℝ) (hU : 0 < U) (hsg : 0 < sg) (hd : 0 < d) (ht : 0 < t) (hep : 0 < ep)
    (eP2 : P2 = ep / t * (U + sg * d / ep)) :
    ((P2 - sg) * d + P2 * (t - d)) / ep = U := by
  subst eP2
  field_simp
  ring

/-- At the packet edge x = w/2, the dip profile D·(1 − exp(−w/(2·lam))·cosh(x/lam)) for the inside has the same slope as the profile D·sinh(w/(2·lam))·exp(−x/lam) for the outside. -/
theorem dip_slopes_match_at_packet_edge (w lam D : ℝ) (hw : 0 < w) (hlam : 0 < lam) (hD : 0 < D) :
    deriv (fun x ↦ D * (1 - exp ((-w) / (2 * lam)) * cosh (x / lam))) (w / 2) = deriv (fun x ↦ D * sinh (w / (2 * lam)) * exp ((-x) / lam)) (w / 2) := by
  have hder1 : HasDerivAt (fun x ↦ D * (1 - exp ((-w) / (2 * lam)) * cosh (x / lam))) _ (w / 2) :=
    ((((hasDerivAt_id' _).div_const lam).cosh.const_mul (exp ((-w) / (2 * lam)))).const_sub 1).const_mul D
  have hder2 : HasDerivAt (fun x ↦ D * sinh (w / (2 * lam)) * exp ((-x) / lam)) _ (w / 2) :=
    ((hasDerivAt_id' _).fun_neg.div_const lam).exp.const_mul (D * sinh (w / (2 * lam)))
  rw [hder1.deriv, hder2.deriv]
  ring

end SurfacePotentialDipUnderAStored
